import Mathlib

/-!
# Reactant uptake and depletion in a trench with stacked lateral cavities

A dilute reactant diffuses steadily down a trench into stacked side cavities (gap h, length l, diffusivity D_c), where metal consumes it with first-order rate constant k. Metal covers floor and ceiling of a lined cavity, but only the end face of a recess. Uptake is a cavity's inflow divided by the product of hD_c/l and its mouth density.

ph is the Thiele modulus, ph² = 2kl²/(hD_c). P is the stack modulus: P² is the total sink conductance of the cavities over the trench conductance. The two-site model lumps the trench at one and three quarters of its depth. The meaning of x varies: in the cosh profile, distance from the cavity mouth divided by l; in the recess uptake x/(1+x), the Damköhler number kl/D_c; in the growth law of a slowly etched recess, its current length, with y = k/D_c.
-/

open Real

namespace ReactantUptakeAndDepletionInA

/-- The relative density profile cosh(ph(1 − x))/cosh(ph) of a lined cavity has a negative slope at the mouth x = 0 whose magnitude, the uptake, is ph·tanh(ph). -/
theorem lined_cavity_uptake_from_profile (ph : ℝ) (hph : 0 < ph) :
    -deriv (fun x ↦ cosh (ph * (1 - x)) / cosh ph) 0 = ph * tanh ph := by
  have hder : HasDerivAt (fun x ↦ cosh (ph * (1 - x)) / cosh ph) _ 0 :=
    (((hasDerivAt_id' _).const_sub 1).const_mul ph).cosh.div_const (cosh ph)
  rw [hder.deriv]
  simp only [Real.sinh_eq, Real.cosh_eq, Real.tanh_eq_sinh_div_cosh]
  field_simp
  ring

/-- With ε = P²/4, the two-site model's expression 1 + 2ε + ε²/2 for the ratio of mouth density to bottom density in the trench equals 1 + P²/2 + P⁴/32. -/
theorem two_site_density_ratio_in_stack_modulus (P : ℝ) (hP : 0 < P) :
    1 + 2 * (P ^ 2 / 4) + (P ^ 2 / 4) ^ 2 / 2 = 1 + P ^ 2 / 2 + P ^ 4 / 32 := by
  ring

/-- At Damköhler number x > 0, the recess uptake x/(1 + x) falls short of 1 by 1/(1 + x). -/
theorem one_minus_recess_uptake (x : ℝ) (hx : 0 < x) :
    1 - x / (1 + x) = 1 / (1 + x) := by
  field_simp
  ring

/-- The uptake ph²/(1 + ph²/2) of a lined cavity lumped into one site at its midpoint falls short of 2 by 2/(1 + ph²/2). -/
theorem two_minus_one_site_lined_uptake (ph : ℝ) (hph : 0 < ph) :
    2 - ph ^ 2 / (1 + ph ^ 2 / 2) = 2 / (1 + ph ^ 2 / 2) := by
  field_simp
  ring

/-- The term x + y·x²/2 of the integrated growth law of a recess, with y = k/D_c, has derivative 1 + y·x with respect to the recess length x. -/
theorem deriv_recess_growth_law_length_term (x y : ℝ) (hx : 0 < x) (hy : 0 < y) :
    deriv (fun x ↦ x + y * x ^ 2 / 2) x = 1 + y * x := by
  have hder : HasDerivAt (fun x ↦ x + y * x ^ 2 / 2) _ x :=
    (hasDerivAt_id' _).fun_add ((((hasDerivAt_id' _).fun_pow 2).const_mul y).div_const 2)
  rw [hder.deriv]
  ring

end ReactantUptakeAndDepletionInA
